import Mathlib

/-!
# Etch rate and wall margin in time-multiplexed silicon etching

Each cycle deposits passivation film for a time t_d, then etches for t_e, without gaps. Floor and wall start bare, and all rates are positive and constant. Floor silicon etches at rate E only during the etch step, once the film is gone.

The symbol x is t_e/t_d; a and b are the film's deposition rate divided by its removal rate, on the floor and on the wall respectively. The floor is etched and the coated wall stays protected for a < x ≤ b. In this window, the cycle-averaged etch rate divided by E is v = (x − a)/(1 + x), greatest at x = b, where v* = (b − a)/(1 + b). The symbol mg is the fractional wall margin, with x = (1 − mg)·b. The theorems take these rate formulas as given.
-/

open Real

namespace EtchRateAndWallMarginIn

/-- For positive x and a, the derivative of the normalized etch rate v = (x − a)/(1 + x) with respect to the step time ratio x is (1 + a)/(1 + x)². -/
theorem etch_rate_deriv_step_time_ratio (x a : ℝ) (hx : 0 < x) (ha : 0 < a) :
    deriv (fun x ↦ (x - a) / (1 + x)) x = (1 + a) / (1 + x) ^ 2 := by
  have hder : HasDerivAt (fun x ↦ (x - a) / (1 + x)) _ x :=
    ((hasDerivAt_id' _).sub_const a).fun_div ((hasDerivAt_id' _).const_add 1) (by positivity)
  rw [hder.deriv]
  ring

/-- For positive a and b, the derivative of the best normalized rate v* = (b − a)/(1 + b) with respect to the wall ratio b, at fixed floor ratio a, is (1 + a)/(1 + b)². -/
theorem best_etch_rate_deriv_wall_ratio (a b : ℝ) (ha : 0 < a) (hb : 0 < b) :
    deriv (fun b ↦ (b - a) / (1 + b)) b = (1 + a) / (1 + b) ^ 2 := by
  have hder : HasDerivAt (fun b ↦ (b - a) / (1 + b)) _ b :=
    ((hasDerivAt_id' _).sub_const a).fun_div ((hasDerivAt_id' _).const_add 1) (by positivity)
  rw [hder.deriv]
  ring

/-- For positive a, b and mg and nonzero denominators, the rate expression v at x = b exceeds or falls short of its value at x = (1 − mg)·b by the signed difference v* − v = (1 + a)·mg·b / ((1 + b)·(1 + (1 − mg)·b)). -/
theorem etch_rate_loss_from_wall_margin (a b mg : ℝ) (ha : 0 < a) (hb : 0 < b) (hmg : 0 < mg) (hne : 1 + (1 - mg) * b ≠ 0)
    (hne1 : (1 + b) * (1 + (1 - mg) * b) ≠ 0) :
    (b - a) / (1 + b) - ((1 - mg) * b - a) / (1 + (1 - mg) * b) = (1 + a) * mg * b / ((1 + b) * (1 + (1 - mg) * b)) := by
  grind

end EtchRateAndWallMarginIn
